import Mathlib

/-!
# Read disturb voltage of a six-transistor SRAM cell with an underdriven wordline

A six-transistor SRAM cell with square-law transistors (common threshold Vt, no body effect) is read with bitlines at the supply VDD and wordline at VWL ≤ VDD. The low node's voltage v stays below Vt. The access, pull-down and pull-up gain factors are βa, βd, βp; q = βd/βa, a = VDD−Vt, w = VWL−Vt. With the high node at VDD, the access transistor saturated and the pull-down linear, the net current into the low node is (βa/2)·fs, where fs = (w−v)² − q·v·(2a−v). Its lower root Vs is the read disturb voltage, Vp is its upper root, and Ss = √((w+q·a)² − (1+q)·w²). The variable t is time since the wordline step multiplied by βa/C, with C the node capacitance; Es = exp(−Ss·t), and vtime is the low node's voltage at t, starting from zero. Finally, x is the high node's drop below VDD.
-/

open Real

namespace ReadDisturbVoltageOfASix

/-- The net current into the low node, divided by βa/2, expands to the quadratic (1 + q)·v² − 2(w + q·a)·v + w². -/
theorem net_current_is_quadratic_in_node_voltage (q v a w fs : ℝ) (hq : 0 < q) (hv : 0 < v) (ha : 0 < a) (hw : 0 < w)
    (efs : fs = (w - v) ^ 2 - q * v * (2 * a - v)) :
    fs = (1 + q) * v ^ 2 - 2 * (w + q * a) * v + w ^ 2 := by
  subst efs
  ring

/-- At v = w, where the access transistor turns off, the net current into the low node, divided by βa/2, equals −q·w·(2a − w). -/
theorem net_current_at_access_cutoff (q a w : ℝ) (hq : 0 < q) (ha : 0 < a) (hw : 0 < w) :
    (w - w) ^ 2 - q * w * (2 * a - w) = (-q) * w * (2 * a - w) := by
  ring

/-- The read disturb voltage Vs = (w + q·a − Ss)/(1 + q) satisfies (w − Vs) + q·(a − Vs) = Ss. -/
theorem square_root_term_from_disturb_voltage (q a w Ss Vs : ℝ) (hq : 0 < q) (ha : 0 < a) (hw : 0 < w)
    (eSs : Ss = √((w + q * a) ^ 2 - (1 + q) * w ^ 2)) (eVs : Vs = (w + q * a - Ss) / (1 + q)) :
    w - Vs + q * (a - Vs) = Ss := by
  subst eVs eSs
  field_simp
  ring

/-- For the transient vtime = Vs·Vp·(1 − Es)/(Vp − Vs·Es) with nonzero denominator, the remaining distance Vs − vtime to the read disturb voltage is Vs·Es·(Vp − Vs)/(Vp − Vs·Es). -/
theorem remaining_distance_to_disturb_voltage (q t a w Ss Es Vp Vs vtime : ℝ) (hq : 0 < q) (ht : 0 < t) (ha : 0 < a) (hw : 0 < w)
    (hne : Vp - Vs * Es ≠ 0) (eSs : Ss = √((w + q * a) ^ 2 - (1 + q) * w ^ 2))
    (eEs : Es = exp ((-Ss) * t)) (eVp : Vp = (w + q * a + Ss) / (1 + q))
    (eVs : Vs = (w + q * a - Ss) / (1 + q))
    (evtime : vtime = Vs * Vp * (1 - Es) / (Vp - Vs * Es)) :
    Vs - vtime = Vs * Es * (Vp - Vs) / (Vp - Vs * Es) := by
  subst evtime eVs eVp eEs eSs
  grind

/-- The net current into the low node, divided by βa/2, has derivative −2·Ss with respect to v at v = Vs. -/
theorem net_current_slope_at_disturb_voltage (q a w Ss Vs : ℝ) (hq : 0 < q) (ha : 0 < a) (hw : 0 < w)
    (eSs : Ss = √((w + q * a) ^ 2 - (1 + q) * w ^ 2)) (eVs : Vs = (w + q * a - Ss) / (1 + q)) :
    deriv (fun v ↦ (w - v) ^ 2 - q * v * (2 * a - v)) Vs = (-2) * Ss := by
  subst eVs eSs
  have hder : HasDerivAt (fun v ↦ (w - v) ^ 2 - q * v * (2 * a - v)) _ ((w + q * a - √((w + q * a) ^ 2 - (1 + q) * w ^ 2)) / (1 + q)) :=
    (((hasDerivAt_id' _).const_sub w).fun_pow 2).fun_sub (((hasDerivAt_id' _).const_mul q).fun_mul ((hasDerivAt_id' _).const_sub (2 * a)))
  rw [hder.deriv]
  grind

/-- When a drop x of the high node lowers the pull-down's overdrive to a − x, the net current into the low node, divided by βa, has derivative q·v with respect to x. -/
theorem net_current_slope_in_high_node_drop (q v x a w : ℝ) (hq : 0 < q) (hv : 0 < v) (ha : 0 < a) (hw : 0 < w) :
    deriv (fun x ↦ ((w - v) ^ 2 - q * v * (2 * (a - x) - v)) / 2) x = q * v := by
  have hder : HasDerivAt (fun x ↦ ((w - v) ^ 2 - q * v * (2 * (a - x) - v)) / 2) _ x :=
    ((((((hasDerivAt_id' _).const_sub a).const_mul 2).sub_const v).const_mul (q * v)).const_sub ((w - v) ^ 2)).div_const 2
  rw [hder.deriv]
  ring

/-- The linear-region current of the high-side pull-up, divided by βp, is (a − v)·x − x²/2. Its derivative with respect to x at x = 0 equals the gate overdrive a − v. -/
theorem pull_up_conductance_at_zero_drop (v a : ℝ) (hv : 0 < v) (ha : 0 < a) :
    deriv (fun x ↦ (a - v) * x - x ^ 2 / 2) 0 = a - v := by
  have hder : HasDerivAt (fun x ↦ (a - v) * x - x ^ 2 / 2) _ 0 :=
    ((hasDerivAt_id' _).const_mul (a - v)).fun_sub (((hasDerivAt_id' _).fun_pow 2).div_const 2)
  rw [hder.deriv]
  ring

/-- In terms of the wordline underdrive a − w = VDD − VWL, the read disturb voltage is Vs = a − (a − w + Ss)/(1 + q). -/
theorem disturb_voltage_in_terms_of_underdrive (q a w Ss Vs : ℝ) (hq : 0 < q) (ha : 0 < a) (hw : 0 < w)
    (eSs : Ss = √((w + q * a) ^ 2 - (1 + q) * w ^ 2)) (eVs : Vs = (w + q * a - Ss) / (1 + q)) :
    Vs = a - (a - w + Ss) / (1 + q) := by
  subst eVs eSs
  field_simp
  ring

end ReadDisturbVoltageOfASix
